import Mathlib

/-!
# Current tail of an IGBT with quadratic emitter recombination

After turn-off of an IGBT at constant voltage, electrons and holes have equal densities in the neutral base. This density falls linearly from the back emitter junction (x = 0) to zero at the depletion edge (x = w). Electron current is neglected in the total current but kept in the charge balance. Electrons recombine in the base with lifetime ta and enter the emitter as the current qs·sa·hs·pedge².

Here qs is the elementary charge, sa the area, ds the hole diffusivity, vt the thermal voltage and hs the emitter recombination parameter. The carrier density is prof at x and ps or pedge at x = 0; field is the electric field. The tail current is i0 initially and tail at time t. The stored charge per current is tws, and ik or iks is the current at which both losses are equal.
-/

open Real

namespace CurrentTailOfAnIgbtWith

/-- For the linear carrier profile and the field that follows from zero electron current, the drift and diffusion parts of the hole current density add up to 2·qs·ds·ps/w. This is twice the diffusion part alone. -/
theorem hole_current_density_of_linear_profile (x w ps ds vt qs prof field : ℝ) (hx : 0 < x) (hw : 0 < w) (hps : 0 < ps) (hds : 0 < ds)
    (hvt : 0 < vt) (hqs : 0 < qs) (hne : prof ≠ 0) (eprof : prof = ps * (1 - x / w))
    (efield : field = (-vt) * deriv (fun x ↦ ps * (1 - x / w)) x / prof) :
    qs * (ds / vt) * prof * field - qs * ds * deriv (fun x ↦ ps * (1 - x / w)) x = 2 * qs * ds * ps / w := by
  subst efield eprof
  have hder : HasDerivAt (fun x ↦ ps * (1 - x / w)) _ x :=
    (((hasDerivAt_id' _).div_const w).const_sub 1).const_mul ps
  rw [hder.deriv]
  grind

/-- With the stored charge i0·tws, the base and emitter losses together, divided by tws, give the rate of current change −(i0/ta)·(1 + i0/iks). -/
theorem charge_balance_in_terms_of_current (i0 ta w ds qs sa hs iks pedge tws : ℝ) (hi0 : 0 < i0) (hta : 0 < ta) (hw : 0 < w)
    (hds : 0 < ds) (hqs : 0 < qs) (hsa : 0 < sa) (hhs : 0 < hs)
    (eiks : iks = qs * sa * ds / (hs * ta)) (epedge : pedge = i0 * w / (2 * qs * sa * ds))
    (etws : tws = w ^ 2 / (4 * ds)) :
    ((-i0) * tws / ta - qs * sa * hs * pedge ^ 2) / tws = (-(i0 / ta)) * (1 + i0 / iks) := by
  subst etws epedge eiks
  field_simp
  ring

/-- The tail current i0/((1 + i0/ik)·exp(t/ta) − i0/ik) has the time derivative −(tail/ta)·(1 + tail/ik). -/
theorem tail_current_satisfies_rate_equation (t i0 ik ta tail : ℝ) (ht : 0 < t) (hi0 : 0 < i0) (hik : 0 < ik) (hta : 0 < ta)
    (hne : (1 + i0 / ik) * exp (t / ta) - i0 / ik ≠ 0)
    (etail : tail = i0 / ((1 + i0 / ik) * exp (t / ta) - i0 / ik)) :
    deriv (fun t ↦ i0 / ((1 + i0 / ik) * exp (t / ta) - i0 / ik)) t = (-(tail / ta)) * (1 + tail / ik) := by
  subst etail
  have hder : HasDerivAt (fun t ↦ i0 / ((1 + i0 / ik) * exp (t / ta) - i0 / ik)) _ t :=
    (hasDerivAt_const _ i0).fun_div ((((hasDerivAt_id' _).div_const ta).exp.const_mul (1 + i0 / ik)).sub_const (i0 / ik)) hne
  rw [hder.deriv]
  grind

/-- At time zero, the formula for the tail current gives the initial current i0. -/
theorem tail_current_at_time_zero (i0 ik ta : ℝ) (hi0 : 0 < i0) (hik : 0 < ik) (hta : 0 < ta)
    (hne : (1 + i0 / ik) * exp (0 / ta) - i0 / ik ≠ 0) :
    i0 / ((1 + i0 / ik) * exp (0 / ta) - i0 / ik) = i0 := by
  norm_num

end CurrentTailOfAnIgbtWith
